import Mathlib

/-!
# Interface and entering fluxes in a growing silicon nitride film with nitrogen loss

A planar nitride film grows on silicon. An NH-type species with concentration C₀ at the outer surface diffuses through the film with constant diffusivity D, is lost with first-order rate constant k, and is absorbed at the silicon interface, where its concentration vanishes. Lengths are measured in units of L = √(D/k): Z is the scaled depth below the outer surface and X > 0 is the scaled film thickness, so the surface is at Z = 0 and the interface at Z = X. For a dilute species the concentration profile is quasi-steady at leading order, C/C₀ = sinh(X − Z)/sinh X. This profile is taken as given. Its negative derivative with respect to Z is the diffusive flux toward the silicon, in units of DC₀/L.
-/

open Real

namespace InterfaceAndEnteringFluxesInA

/-- For the quasi-steady profile in a film of scaled thickness X > 0, the scaled flux at the silicon interface Z = X equals 1/sinh X. -/
theorem scaled_flux_at_interface_eq_inv_sinh (X : ℝ) (hX : 0 < X) :
    -deriv (fun Z ↦ sinh (X - Z) / sinh X) X = 1 / sinh X := by
  have hder : HasDerivAt (fun Z ↦ sinh (X - Z) / sinh X) _ X :=
    ((hasDerivAt_id' _).const_sub X).sinh.div_const (sinh X)
  rw [hder.deriv]
  simp
  ring

/-- For the quasi-steady profile in a film of scaled thickness X > 0, the scaled flux entering at the outer surface Z = 0 equals cosh X/sinh X. -/
theorem scaled_flux_at_outer_surface_eq_coth (X : ℝ) (hX : 0 < X) :
    -deriv (fun Z ↦ sinh (X - Z) / sinh X) 0 = cosh X / sinh X := by
  have hder : HasDerivAt (fun Z ↦ sinh (X - Z) / sinh X) _ 0 :=
    ((hasDerivAt_id' _).const_sub X).sinh.div_const (sinh X)
  rw [hder.deriv]
  ring

end InterfaceAndEnteringFluxesInA
